import Mathlib

/-!
# Step bias in Langevin sampling of Holstein phonons

A Langevin run samples the phonon field of the Holstein model at zero electron–phonon coupling. The action is a sum of terms k·y²/2 over independent Fourier modes y, where k is the mode's stiffness and 1/k its target variance. With step ε, a mode updates as y′ = (1 − εk)y + √(2ε)·η, with η independent standard Gaussian noise, so its variance obeys v′ = (1 − εk)²v + 2ε. In the first two theorems, s is the step ε.

Fourier acceleration gives each mode the step h/k, with 0 < h < 1. Every mode's stationary variance, and hence the mean square displacement, then has relative bias h/(2 − h). In the third theorem, s is the desired value of this relative bias, and 2s/(1 + s) is the chosen h.
-/

open Real

namespace StepBiasInLangevinSamplingOf

/-- For positive step s and stiffness k with k(1 − sk/2) ≠ 0, the value v = 1/(k(1 − sk/2)) is a fixed point of the variance update v′ = (1 − sk)²v + 2s. -/
theorem stationary_variance_is_fixed_point (s k : ℝ) (hs : 0 < s) (hk : 0 < k) (hne : k * (1 - s * k / 2) ≠ 0) :
    (1 - s * k) ^ 2 / (k * (1 - s * k / 2)) + 2 * s = 1 / (k * (1 - s * k / 2)) := by
  grind

/-- For positive step s and stiffness k with 1 − sk/2 ≠ 0, the fixed point 1/(k(1 − sk/2)) equals the target variance 1/k plus the step bias (s/2)/(1 − sk/2). -/
theorem stationary_variance_eq_target_plus_step_bias (s k : ℝ) (hs : 0 < s) (hk : 0 < k) (hne : k * (1 - s * k / 2) ≠ 0)
    (hne1 : 1 - s * k / 2 ≠ 0) :
    1 / (k * (1 - s * k / 2)) = 1 / k + s / 2 / (1 - s * k / 2) := by
  grind

/-- For a desired relative bias s > 0, choosing h = 2s/(1 + s) makes the Fourier-accelerated bias expression h/(2 − h) equal to s. -/
theorem accelerated_step_gives_desired_bias (s : ℝ) (hs : 0 < s) (hne : 2 - 2 * s / (1 + s) ≠ 0) :
    2 * s / (1 + s) / (2 - 2 * s / (1 + s)) = s := by
  field_simp
  ring

end StepBiasInLangevinSamplingOf
